import Mathlib

/-!
# Sudden polarisation of a twisted double bond: identities for the level crossing and the polarisation peak

Two electrons occupy two orbitals, one on each half of a molecule twisted about a double bond. Uq is the cost U of placing both electrons in one orbital, Ks the exchange integral K, and Dl is Δ = U − 2K. The bias ds is the field-induced orbital energy difference δ, and ws is w = 2t²/U, where the hopping energy t vanishes at perpendicular twist. These five energies are taken positive.

Two results of the model serve as background. At t = 0 the lower ionic level lies at U − K − √(δ² + K²) relative to the covalent singlet. For K, δ ≪ U the polarisation of the middle singlet is approximately p₀ = δ/√(δ² + (K + w)²), with value p⊥ = δ/√(δ² + K²) at perpendicular twist. The variable z stands for 2Kw + w².
-/

open Real

namespace SuddenPolarisationOfATwistedDouble

/-- With U = Δ + 2K, the square (U − K)² equals UΔ + K², which is the radicand δ² + K² of the lower ionic level at δ² = UΔ. -/
theorem squared_level_crossing_identity (Ks Dl Uq : ℝ) (hKs : 0 < Ks) (hDl : 0 < Dl) (eUq : Uq = Dl + 2 * Ks) :
    (Uq - Ks) ^ 2 = Uq * Dl + Ks ^ 2 := by
  subst eUq
  ring

/-- The radicand δ² + (K + w)² in the denominator of p₀ equals its value at perpendicular twist, δ² + K², plus the twist contribution 2Kw + w². -/
theorem polarisation_radicand_splits_into_perpendicular_and_twist_parts (Ks ds ws : ℝ) (hKs : 0 < Ks) (hds : 0 < ds) (hws : 0 < ws) :
    ds ^ 2 + (Ks + ws) ^ 2 = ds ^ 2 + Ks ^ 2 + (2 * Ks * ws + ws ^ 2) := by
  ring

/-- The ratio p₀/p⊥ = √(δ² + K²)/√(δ² + K² + z) has derivative −1/(2(δ² + K²)) with respect to the twist contribution z at z = 0. -/
theorem relative_polarisation_slope_at_perpendicular_twist (Ks ds : ℝ) (hKs : 0 < Ks) (hds : 0 < ds) (hne : √(ds ^ 2 + Ks ^ 2 + 0) ≠ 0) :
    deriv (fun z ↦ √(ds ^ 2 + Ks ^ 2) / √(ds ^ 2 + Ks ^ 2 + z)) 0 = (-1) / (2 * (ds ^ 2 + Ks ^ 2)) := by
  have hder : HasDerivAt (fun z ↦ √(ds ^ 2 + Ks ^ 2) / √(ds ^ 2 + Ks ^ 2 + z)) _ 0 :=
    (hasDerivAt_const _ (√(ds ^ 2 + Ks ^ 2))).fun_div (((hasDerivAt_id' _).const_add (ds ^ 2 + Ks ^ 2)).sqrt (by positivity)) (by positivity)
  rw [hder.deriv]
  grind

end SuddenPolarisationOfATwistedDouble
